import Mathlib

/-!
# Bands and read thresholds of a memory cell with proportional conductance spread

A multilevel memory cell stores a symbol as one of several nominal conductances within a window. A reading of level G has mean G and standard deviation aa·G, where aa > 0 is the constant relative spread. The band of a level extends z standard deviations to either side, from (1 − us)·G to (1 + us)·G, where us = z·aa > 0 is its relative half-width. Bands may touch but not overlap, so storing more than one level requires us < 1. A read threshold is placed between neighbouring levels.

The positive conductances p and q are the lower and upper of two neighbouring levels, except in the theorem on the confined window, where they are the window's lower and upper ends. The theorems are algebraic identities used in counting and placing the levels.
-/

open Real

namespace BandsAndReadThresholdsOfA

/-- The lower edge (1 − us)·q of the upper band minus the upper edge (1 + us)·p of the lower band equals the level difference q − p minus the sum us·(p + q) of the two half-widths. -/
theorem band_gap_eq_level_distance_sub_half_widths (p q us : ℝ) (hp : 0 < p) (hq : 0 < q) (hus : 0 < us) :
    (1 - us) * q - (1 + us) * p = q - p - us * (p + q) := by
  ring

/-- For us ≠ 1, the level q/(1 + us), whose band ends at the top of the window, divided by the level p/(1 − us), whose band starts at its bottom, equals the window ratio q/p divided by the band-edge ratio (1 + us)/(1 − us). -/
theorem confined_window_ratio_eq_window_ratio_div_band_edge_ratio (p q us : ℝ) (hp : 0 < p) (hq : 0 < q) (hus : 0 < us) (hne : p / (1 - us) ≠ 0)
    (hne1 : 1 - us ≠ 0) (hne2 : (1 + us) / (1 - us) ≠ 0) :
    q / (1 + us) / (p / (1 - us)) = q / p / ((1 + us) / (1 - us)) := by
  field_simp

/-- A threshold at the harmonic mean 2pq/(p + q) lies (q − p)/(aa·(p + q)) standard deviations above the lower level p, measured in that level's standard deviation aa·p. -/
theorem harmonic_mean_threshold_distance_from_lower_level (p q aa : ℝ) (hp : 0 < p) (hq : 0 < q) (haa : 0 < aa) :
    (2 * p * q / (p + q) - p) / (aa * p) = (q - p) / (aa * (p + q)) := by
  field_simp
  ring

/-- A threshold at the harmonic mean 2pq/(p + q) lies (q − p)/(aa·(p + q)) standard deviations below the upper level q, measured in that level's standard deviation aa·q. -/
theorem harmonic_mean_threshold_distance_from_upper_level (p q aa : ℝ) (hp : 0 < p) (hq : 0 < q) (haa : 0 < aa) :
    (q - 2 * p * q / (p + q)) / (aa * q) = (q - p) / (aa * (p + q)) := by
  field_simp
  ring

end BandsAndReadThresholdsOfA
